import Mathlib

/-!
# Pressure saturation of the diffusive etchant flux in a silicon via

Dilute ClF₃ in nitrogen diffuses down a long cylindrical silicon via with inert sidewalls; the bottom consumes every arriving molecule. The gas is ideal, isothermal, steady and at uniform total pressure. Wall and nitrogen collisions combine by adding reciprocal diffusivities (the Bosanquet sum).

Here pp is the total pressure, ys the etchant mole fraction, th the thermal energy k_B·T, Ls the via length, and Ks the pressure-independent Knudsen diffusivity (wall collisions alone). As is the constant for which As/pp is the diffusivity with nitrogen collisions alone. All are positive.

The theorems take as given the resulting flux to the bottom, in molecules per unit area and time:

Js = ys·Ks·pp / (th·Ls·(1 + pp·Ks/As)).

The crossover pressure is p* = As/Ks, and the saturation flux at high pressure is ys·As/(th·Ls). When pp varies, ys, th, Ls, Ks and As stay fixed.
-/

open Real

namespace PressureSaturationOfTheDiffusiveEtchant

/-- At the crossover pressure As/Ks, the etchant flux equals ys·As/(2·th·Ls), half the saturation flux. -/
theorem flux_at_crossover_pressure_is_half_saturation_flux (ys th Ls Ks As : ℝ) (hys : 0 < ys) (hth : 0 < th) (hLs : 0 < Ls) (hKs : 0 < Ks)
    (hAs : 0 < As) :
    ys * Ks * (As / Ks) / (th * Ls * (1 + As / Ks * Ks / As)) = ys * As / (2 * th * Ls) := by
  field_simp
  ring

/-- At fixed mole fraction, the local exponent of the flux with respect to total pressure, (pp/Js)·dJs/dpp, equals 1/(1 + pp·Ks/As). -/
theorem local_pressure_exponent_of_flux (pp ys th Ls Ks As Js : ℝ) (hpp : 0 < pp) (hys : 0 < ys) (hth : 0 < th) (hLs : 0 < Ls)
    (hKs : 0 < Ks) (hAs : 0 < As) (eJs : Js = ys * Ks * pp / (th * Ls * (1 + pp * Ks / As))) :
    pp * deriv (fun pp ↦ ys * Ks * pp / (th * Ls * (1 + pp * Ks / As))) pp / Js = 1 / (1 + pp * Ks / As) := by
  subst eJs
  have hder : HasDerivAt (fun pp ↦ ys * Ks * pp / (th * Ls * (1 + pp * Ks / As))) _ pp :=
    ((hasDerivAt_id' _).const_mul (ys * Ks)).fun_div (((((hasDerivAt_id' _).mul_const Ks).div_const As).const_add 1).const_mul (th * Ls)) (by positivity)
  rw [hder.deriv]
  field_simp
  ring

/-- At fixed mole fraction, the flux at twice the crossover pressure, 2·As/Ks, is 4/3 times the flux at the crossover pressure As/Ks. -/
theorem doubling_pressure_from_crossover_multiplies_flux_by_four_thirds (ys th Ls Ks As : ℝ) (hys : 0 < ys) (hth : 0 < th) (hLs : 0 < Ls) (hKs : 0 < Ks)
    (hAs : 0 < As) :
    ys * Ks * (2 * As / Ks) / (th * Ls * (1 + 2 * As / Ks * Ks / As)) / (ys * Ks * (As / Ks) / (th * Ls * (1 + As / Ks * Ks / As))) = 4 / 3 := by
  field_simp
  ring

end PressureSaturationOfTheDiffusiveEtchant
